import Mathlib

/-!
# Slow separation of a grain boundary with segregated solute

A copper grain boundary holding segregated bismuth is separated reversibly into two free surfaces, at constant temperature T and constant solute chemical potential. The boundary has m equivalent sites per unit area, the two surfaces together have equally many, and solute atoms on different sites do not interact. Before separation the boundary holds Γ solute atoms per unit area. Δ is the segregation free energy per atom at the boundary minus that at the surface.

In the first theorem, q = Γ/m is the occupied fraction of boundary sites and x = exp(Δ/kT). In the second, x = Γ(exp(Δ/kT) − 1), and the solute lowers the work of separation per unit area by kT·m·log(1 + x/m). In the third, z = 1 + x/m, with x as in the second.
-/

open Real

namespace SlowSeparationOfAGrainBoundary

/-- The ratio of the surface factor 1 + xq/(1 − q) to the boundary factor 1 + q/(1 − q) equals 1 − q + qx, where q is the initial site occupation of the boundary. -/
theorem surface_to_boundary_factor_ratio (x q : ℝ) (hx : 0 < x) (hq : 0 < q) (hne : 1 + q / (1 - q) ≠ 0) (hne1 : 1 - q ≠ 0) :
    (1 + x * q / (1 - q)) / (1 + q / (1 - q)) = 1 - q + q * x := by
  field_simp
  ring

/-- The derivative of m·log(1 + x/m), the lowering of the work in units of kT, with respect to the site density m at fixed x is log(1 + x/m) − 1 + 1/(1 + x/m). -/
theorem deriv_work_lowering_wrt_site_density (m x : ℝ) (hm : 0 < m) (hx : 0 < x) :
    deriv (fun m ↦ m * log (1 + x / m)) m = log (1 + x / m) - 1 + 1 / (1 + x / m) := by
  have hder : HasDerivAt (fun m ↦ m * log (1 + x / m)) _ m :=
    (hasDerivAt_id' _).fun_mul ((((hasDerivAt_const _ x).fun_div (hasDerivAt_id' _) (by positivity)).const_add 1).log (by positivity))
  rw [hder.deriv]
  field_simp
  ring

/-- The slope of the work lowering with site density, written as log z − 1 + 1/z, has the derivative (z − 1)/z² with respect to z. -/
theorem deriv_site_density_slope_wrt_z (z : ℝ) (hz : 0 < z) :
    deriv (fun z ↦ log z - 1 + 1 / z) z = (z - 1) / z ^ 2 := by
  have hder : HasDerivAt (fun z ↦ log z - 1 + 1 / z) _ z :=
    (((hasDerivAt_id' _).log (by positivity)).sub_const 1).fun_add ((hasDerivAt_const _ 1).fun_div (hasDerivAt_id' _) (by positivity))
  rw [hder.deriv]
  field_simp
  ring

end SlowSeparationOfAGrainBoundary
